import Mathlib

/-!
# Temperature dependence of the silicate limit of a metal oxide on silicon

An oxide MO₂ lies on excess silicon; solids are pure and oxygen is ideal. At temperature T, the reactions Si + O₂ → SiO₂ and MO₂ + SiO₂ → MSiO₄ have standard Gibbs energies −D₁ and −D, with D₁ = Kq − T·Uq and D = Hq − T·Sq. The positive constants Kq, Hq are the negated reaction enthalpies, and Uq, Sq the negated reaction entropies. Rq is the gas constant.

Silicate forms above the oxygen pressure p_sil, where ln(p_sil/p°) = −(D₁ + D)/(Rq·T) and p° is the standard pressure. The logarithmic shift below the Si/SiO₂ equilibrium pressure p* is λ = ln(p*/p_sil) = Hq/(Rq·T) − Sq/Rq.

In the first theorem, Tq is the temperature Hq/Sq at which D vanishes, and z = (Tq − T)/Tq. In the second, Tq is the temperature T itself.
-/

open Real

namespace TemperatureDependenceOfTheSilicateLimit

/-- With Hq = Sq·Tq and T = Tq·(1 − z), for z > 0 and z ≠ 1, the logarithmic shift λ = Hq/(Rq·T) − Sq/Rq equals (Sq/Rq)·z/(1 − z). -/
theorem silicate_shift_in_reduced_temperature (Sq Rq Tq z : ℝ) (hSq : 0 < Sq) (hRq : 0 < Rq) (hTq : 0 < Tq) (hz : 0 < z)
    (hne : Rq * Tq * (1 - z) ≠ 0) (hne1 : 1 - z ≠ 0) :
    Sq * Tq / (Rq * Tq * (1 - z)) - Sq / Rq = Sq / Rq * z / (1 - z) := by
  field_simp
  ring

/-- At constant reaction enthalpies and entropies, the derivative of ln(p_sil/p°) = −(D₁ + D)/(Rq·Tq) with respect to the temperature Tq is (Hq + Kq)/(Rq·Tq²). -/
theorem temperature_derivative_of_log_silicate_limit (Hq Kq Sq Uq Rq Tq : ℝ) (hHq : 0 < Hq) (hKq : 0 < Kq) (hSq : 0 < Sq) (hUq : 0 < Uq)
    (hRq : 0 < Rq) (hTq : 0 < Tq) :
    deriv (fun Tq ↦ (-(Hq - Tq * Sq + Kq - Tq * Uq)) / (Rq * Tq)) Tq = (Hq + Kq) / (Rq * Tq ^ 2) := by
  have hder : HasDerivAt (fun Tq ↦ (-(Hq - Tq * Sq + Kq - Tq * Uq)) / (Rq * Tq)) _ Tq :=
    (((((hasDerivAt_id' _).mul_const Sq).const_sub Hq).add_const Kq).fun_sub ((hasDerivAt_id' _).mul_const Uq)).fun_neg.fun_div ((hasDerivAt_id' _).const_mul Rq) (by positivity)
  rw [hder.deriv]
  field_simp
  ring

end TemperatureDependenceOfTheSilicateLimit
